import Mathlib

/-!
# Residual mismatch of mixed domains in a film on a rigid substrate

A film, such as ZnO on c-plane sapphire, lies on a rigid substrate. Along one direction in the interface, df is the spacing of the unstrained film planes and ds that of the substrate planes. A domain m/n places m film spacings on n substrate spacings. Its residual mismatch is f = m·df/(n·ds) − 1, positive when the film block is too long. Forced to fit, the block has strain n·ds/(m·df) − 1.

In a mixture, a number fraction y of the domains is of type (m+1)/(n+1) and the rest of type m/n. The mean mismatch is F(y) = (m+y)·df/((n+y)·ds) − 1, and w = y(n+1)/(n+y) is the share of substrate length under the larger domains. The theorems are algebraic identities in which m, n, y, df and ds are positive real numbers.
-/

open Real

namespace ResidualMismatchOfMixedDomainsIn

/-- The strain of an m/n domain forced to fit the substrate equals −f/(1 + f), where f is its residual mismatch. -/
theorem forced_fit_strain_in_terms_of_mismatch (m n df ds : ℝ) (hm : 0 < m) (hn : 0 < n) (hdf : 0 < df) (hds : 0 < ds)
    (hne : 1 + (m * df / (n * ds) - 1) ≠ 0) :
    n * ds / (m * df) - 1 = (-(m * df / (n * ds) - 1)) / (1 + (m * df / (n * ds) - 1)) := by
  field_simp
  ring

/-- The mean mismatch F(y) equals the average of the mismatches of the m/n and (m+1)/(n+1) domains, weighted by their shares of substrate length, 1 − w and w. -/
theorem mean_mismatch_eq_length_weighted_average (m n y df ds w : ℝ) (hm : 0 < m) (hn : 0 < n) (hy : 0 < y) (hdf : 0 < df) (hds : 0 < ds)
    (ew : w = y * (n + 1) / (n + y)) :
    (1 - w) * (m * df / (n * ds) - 1) + w * ((m + 1) * df / ((n + 1) * ds) - 1) = (m + y) * df / ((n + y) * ds) - 1 := by
  subst ew
  field_simp
  ring

/-- For df ≠ ds, the mean mismatch is F(y) = (y − x)(df − ds)/((n + y)·ds), where x = (n·ds − m·df)/(df − ds). -/
theorem mean_mismatch_in_terms_of_offset_from_balancing_fraction (m n y df ds : ℝ) (hm : 0 < m) (hn : 0 < n) (hy : 0 < y) (hdf : 0 < df) (hds : 0 < ds)
    (hne : df - ds ≠ 0) :
    (m + y) * df / ((n + y) * ds) - 1 = (y - (n * ds - m * df) / (df - ds)) * (df - ds) / ((n + y) * ds) := by
  field_simp
  ring

end ResidualMismatchOfMixedDomainsIn
